import Mathlib

/-!
# Extrapolating an estimator whose bias has a linear term

The mean m of the position x in the ground state ψ₀ of an anharmonic oscillator is estimated with the Assaraf–Caffarel estimator, using the trial function Ψ_T = ψ₀·exp(εx) and the cusp-type auxiliary function ψ₁ = −xΨ_T. The estimator's mean is M(ε) = m + bε + Cε² + …, with b < 0. This expansion is taken as a premise and cut off after the quadratic term.

In the theorems, t is the trial-function error parameter ε, p = −b and q = −C, all three assumed positive. Thus p·t + q·t² is the shortfall m − M(ε), and p·t/2 + q·t²/4 is the shortfall m − M(ε/2). Each extrapolation combines the two means with weights summing to one, so its shortfall from m is the same combination of these two shortfalls.
-/

open Real

namespace ExtrapolatingAnEstimatorWhoseBiasHas

/-- For a shortfall p·t + q·t², the extrapolation (4M(ε/2) − M(ε))/3 cancels the quadratic term but still falls short of m by p·t/3, that is, by −bε/3. -/
theorem quadratic_extrapolation_retains_linear_error (t p q : ℝ) (ht : 0 < t) (hp : 0 < p) (hq : 0 < q) :
    (4 * (p * t / 2 + q * t ^ 2 / 4) - (p * t + q * t ^ 2)) / 3 = p * t / 3 := by
  ring

/-- For a shortfall p·t + q·t², the extrapolation 2M(ε/2) − M(ε) cancels the linear term and has the shortfall −q·t²/2, so it exceeds m by q·t²/2 = −Cε²/2. -/
theorem linear_extrapolation_leaves_quadratic_error (t p q : ℝ) (ht : 0 < t) (hp : 0 < p) (hq : 0 < q) :
    2 * (p * t / 2 + q * t ^ 2 / 4) - (p * t + q * t ^ 2) = (-q) * t ^ 2 / 2 := by
  ring

end ExtrapolatingAnEstimatorWhoseBiasHas
